import Mathlib

/-!
# Occupation of the Hubbard atom in grand canonical equilibrium

An isolated orbital with two spin states has the Hamiltonian H = U n↑n↓ − μ(n↑ + n↓), where U > 0 is the repulsion between two electrons in the orbital. It is in grand canonical equilibrium at the inverse temperature b = 1/(k_B T) > 0 and the chemical potential mu = μ, measured from the one-electron level. With x = exp(b·mu) and y = exp(−b·U), the empty state, the two singly occupied states and the doubly occupied state have the Boltzmann factors 1, x, x and x²y. Their sum is the partition function Z = 1 + 2x + x²y. The mean occupation per spin is occ = (x + x²y)/Z, so the mean electron number is 2·occ. The theorems take these expressions for x, y, Z and occ as hypotheses and state algebraic consequences of them.
-/

open Real

namespace OccupationOfTheHubbardAtomIn

/-- The probability 1 − occ that the orbital holds no electron of a given spin equals (1 + x)/Z. -/
theorem one_minus_occupation_per_spin (U b mu x y Z occ : ℝ) (hU : 0 < U) (hb : 0 < b) (ex : x = exp (b * mu))
    (ey : y = exp ((-b) * U)) (eZ : Z = 1 + 2 * x + x ^ 2 * y)
    (eocc : occ = (x + x ^ 2 * y) / Z) :
    1 - occ = (1 + x) / Z := by
  subst eocc eZ ey ex
  field_simp
  ring

/-- One minus the mean electron number, 1 − 2·occ, equals (1 − x²y)/Z: the probability of the empty state minus that of the doubly occupied state. -/
theorem electron_number_deviation_from_half_filling (U b mu x y Z occ : ℝ) (hU : 0 < U) (hb : 0 < b) (ex : x = exp (b * mu))
    (ey : y = exp ((-b) * U)) (eZ : Z = 1 + 2 * x + x ^ 2 * y)
    (eocc : occ = (x + x ^ 2 * y) / Z) :
    1 - 2 * occ = (1 - x ^ 2 * y) / Z := by
  subst eocc eZ ey ex
  field_simp
  ring

end OccupationOfTheHubbardAtomIn
